import Mathlib

/-!
# Screened interaction in a two-dimensional semiconductor between dielectrics

A semiconductor sheet of zero thickness lies between two uniform insulators whose mean relative permittivity is k; the free-standing sheet has k = 1. An in-plane field E induces a dipole moment per area 2ε₀rE, which defines the screening length r, the same for all surroundings. Screening is static, q is the in-plane wave number, and g = e²/(4πε₀).

Without the sheet's response, two electrons in the plane interact through v = 2πg/(kq). The sheet's polarisability is Π = −rq²/(2πg), and the Dyson equation gives the screened interaction W = v/(1 − vΠ). Let ΔW be W minus its free-standing value. In the static GW approximation with point carriers, the surroundings change the band gap by ∫ΔW d²q/(2π)², which is g times the integral of 1/(k + rq) − 1/(1 + rq) over q from 0 to ∞.
-/

open Real

namespace ScreenedInteractionInATwoDimensional

/-- For positive q, r, k and g, and 1 − vΠ ≠ 0, the screened interaction v/(1 − vΠ) equals 2πg/(q(k + rq)). -/
theorem screened_interaction_closed_form (q r k g : ℝ) (hq : 0 < q) (hr : 0 < r) (hk : 0 < k) (hg : 0 < g)
    (hne : 1 - 2 * π * g / (k * q) * ((-r) * q ^ 2 / (2 * π * g)) ≠ 0) :
    2 * π * g / (k * q) / (1 - 2 * π * g / (k * q) * ((-r) * q ^ 2 / (2 * π * g))) = 2 * π * g / (q * (k + r * q)) := by
  grind

/-- For positive q, r and k, the derivative of ln((k + rq)/(1 + rq))/r with respect to q is 1/(k + rq) − 1/(1 + rq), the radial integrand of the band-gap change divided by g. -/
theorem gap_shift_integrand_antiderivative (q r k : ℝ) (hq : 0 < q) (hr : 0 < r) (hk : 0 < k) :
    deriv (fun q ↦ log ((k + r * q) / (1 + r * q)) / r) q = 1 / (k + r * q) - 1 / (1 + r * q) := by
  have hder : HasDerivAt (fun q ↦ log ((k + r * q) / (1 + r * q)) / r) _ q :=
    (((((hasDerivAt_id' _).const_mul r).const_add k).fun_div (((hasDerivAt_id' _).const_mul r).const_add 1) (by positivity)).log (by positivity)).div_const r
  rw [hder.deriv]
  field_simp

end ScreenedInteractionInATwoDimensional
